import Mathlib

/-!
# Squeezing a Bingham paste under constant force: flux function and long-time approach to the residual gap

An incompressible Bingham paste (yield stress τ_y, plastic viscosity μ) forms a thin disc between rigid parallel plates pressed together by a constant force. The premises are no slip, the lubrication approximation and zero rim pressure. The gap h approaches a residual value h_min, and the disc radius approaches R_m.

The symbol w is the wall shear stress divided by τ_y; the paste flows where w > 1. There the radial flux per unit circumference is τ_y h² g(w)/(6μ), and gw stands for the dimensionless flux function g(w).

The symbol dl is the relative excess gap h/h_min − 1. At long times, the time at which the gap reaches a given dl is (2/3)(12/35)² t₀ [1/dl + (43/72) ln dl + constant + …], with t₀ = 3μR_m/(τ_y h_min). The theorems verify one algebraic step and one calculus step behind these expressions.
-/

open Real

namespace SqueezingABinghamPasteUnderConstant

/-- For a positive wall stress ratio w, the flux function in factored form, (w − 1)²(2w + 1)/(2w²), equals w − 3/2 + 1/(2w²). -/
theorem flux_function_factored_eq_expanded (w gw : ℝ) (hw : 0 < w) (egw : gw = (w - 1) ^ 2 * (2 * w + 1) / (2 * w ^ 2)) :
    gw = w - 3 / 2 + 1 / (2 * w ^ 2) := by
  subst egw
  field_simp
  ring

/-- For a positive excess gap dl, the two leading terms of the long-time expansion, 1/dl + (43/72) ln dl, have the derivative −(1 − (43/72) dl)/dl² with respect to dl. -/
theorem deriv_long_time_terms_wrt_excess_gap (dl : ℝ) (hdl : 0 < dl) :
    deriv (fun dl ↦ 1 / dl + 43 / 72 * log dl) dl = (-(1 - 43 * dl / 72)) / dl ^ 2 := by
  have hder : HasDerivAt (fun dl ↦ 1 / dl + 43 / 72 * log dl) _ dl :=
    ((hasDerivAt_const _ 1).fun_div (hasDerivAt_id' _) (by positivity)).fun_add (((hasDerivAt_id' _).log (by positivity)).const_mul (43 / 72))
  rw [hder.deriv]
  field_simp
  ring

end SqueezingABinghamPasteUnderConstant
